import Mathlib

/-!
# Intermixing coefficient of a doped GaAs/AlAs superlattice

In a uniformly doped GaAs/AlAs superlattice, Al and Ga are treated as equal atoms that differ by label alone. They move by means of two dilute defects, the triply negative group-III vacancy and the doubly positive group-III self-interstitial. The defects are in equilibrium with the crystal, the carriers and the arsenic vapour, and the carriers obey Boltzmann statistics. Temperature and arsenic pressure are fixed.

The variable x is the hole density divided by its value in the undoped crystal, so x = 1 means undoped. A and B are the contributions of the vacancies and of the interstitials to the intermixing coefficient of the undoped crystal at the same temperature and arsenic pressure. All three are positive. At the ratio x the intermixing coefficient is A/x³ + B·x².
-/

open Real

namespace IntermixingCoefficientOfADopedGaas

/-- The derivative of the intermixing coefficient A/x³ + B·x² with respect to the hole density ratio x is (2B/x⁴)·(x⁵ − 3A/(2B)). -/
theorem deriv_intermixing_coefficient_wrt_hole_ratio (x A B : ℝ) (hx : 0 < x) (hA : 0 < A) (hB : 0 < B) :
    deriv (fun x ↦ A / x ^ 3 + B * x ^ 2) x = 2 * B / x ^ 4 * (x ^ 5 - 3 * A / (2 * B)) := by
  have hder : HasDerivAt (fun x ↦ A / x ^ 3 + B * x ^ 2) _ x :=
    ((hasDerivAt_const _ A).fun_div ((hasDerivAt_id' _).fun_pow 3) (by positivity)).fun_add (((hasDerivAt_id' _).fun_pow 2).const_mul B)
  rw [hder.deriv]
  field_simp
  ring

/-- For x ≠ 1, the intermixing coefficient minus its undoped value A + B, multiplied by x³ and divided by x − 1, equals B·x³·(x + 1) − A·(x² + x + 1). -/
theorem intermixing_change_from_undoped_mul_cube_div_linear_factor (x A B : ℝ) (hx : 0 < x) (hA : 0 < A) (hB : 0 < B) (hne : x - 1 ≠ 0) :
    (A / x ^ 3 + B * x ^ 2 - A - B) * x ^ 3 / (x - 1) = B * x ^ 3 * (x + 1) - A * (x ^ 2 + x + 1) := by
  field_simp
  ring

end IntermixingCoefficientOfADopedGaas
